import Mathlib

/-!
# Carbon release when a silicon film on silicon carbide is over-oxidised

A silicon film of uneven thickness on SiC is oxidised by O₂ until its thickest region, of thickness Hs, is consumed. Thinner regions then have already lost carbon from the carbide. Oxidant diffuses quasi-steadily through the same kind of oxide on both solids and reacts at the interface at a rate proportional to its concentration there, with coefficient k on Si and k′ on SiC.

The kinetic lengths are L1 = D/(gk) and L2 = D/(gk′), with D the oxidant diffusivity and g the atomic density of the film divided by the density of SiO₂ units in the oxide. One Si–C pair takes up nu O₂ molecules. The growth-rate ratio, SiC to Si, at equal oxide thickness is r = (L1 + Hs)/(nu (L2 + Hs)). For a small thickness deficit d, the carbon released per area is film density · r · d. The factor w multiplies the film density or D; L1 and L2 then belong to w = 1.
-/

open Real

namespace CarbonReleaseWhenASiliconFilm

/-- The derivative of the growth-rate ratio r with respect to film thickness, at zero thickness, is L1/(nu L2) times the difference 1/L1 − 1/L2. -/
theorem deriv_growth_rate_ratio_at_zero_thickness (L1 L2 nu : ℝ) (hL1 : 0 < L1) (hL2 : 0 < L2) (hnu : 0 < nu) (hne : nu * (L2 + 0) ≠ 0) :
    deriv (fun Hs ↦ (L1 + Hs) / (nu * (L2 + Hs))) 0 = L1 / (nu * L2) * (1 / L1 - 1 / L2) := by
  have hder : HasDerivAt (fun Hs ↦ (L1 + Hs) / (nu * (L2 + Hs))) _ 0 :=
    ((hasDerivAt_id' _).const_add L1).fun_div (((hasDerivAt_id' _).const_add L2).const_mul nu) (by positivity)
  rw [hder.deriv]
  field_simp
  ring

/-- The local exponent nS of the growth-rate ratio as a power of the film thickness, d ln r / d ln Hs, is Hs (L2 − L1)/((L1 + Hs)(L2 + Hs)). -/
theorem thickness_exponent_of_growth_rate_ratio (Hs L1 L2 nu nS : ℝ) (hHs : 0 < Hs) (hL1 : 0 < L1) (hL2 : 0 < L2) (hnu : 0 < nu)
    (enS : nS = Hs * (L2 - L1) / ((L1 + Hs) * (L2 + Hs))) :
    Hs * deriv (fun Hs ↦ log ((L1 + Hs) / (nu * (L2 + Hs)))) Hs = nS := by
  subst enS
  have hder : HasDerivAt (fun Hs ↦ log ((L1 + Hs) / (nu * (L2 + Hs)))) _ Hs :=
    (((hasDerivAt_id' _).const_add L1).fun_div (((hasDerivAt_id' _).const_add L2).const_mul nu) (by positivity)).log (by positivity)
  rw [hder.deriv]
  field_simp
  ring

/-- When the film density is scaled by w, the local exponent of the small-deficit carbon release as a power of w is one plus the thickness exponent of r, taken at the kinetic lengths L1/w and L2/w. -/
theorem film_density_exponent_of_carbon_release (Hs L1 L2 w : ℝ) (hHs : 0 < Hs) (hL1 : 0 < L1) (hL2 : 0 < L2) (hw : 0 < w) :
    w * deriv (fun w ↦ log (w * (L1 + w * Hs) / (L2 + w * Hs))) w = 1 + w * Hs * (L2 - L1) / ((L1 + w * Hs) * (L2 + w * Hs)) := by
  have hder : HasDerivAt (fun w ↦ log (w * (L1 + w * Hs) / (L2 + w * Hs))) _ w :=
    (((hasDerivAt_id' _).fun_mul (((hasDerivAt_id' _).mul_const Hs).const_add L1)).fun_div (((hasDerivAt_id' _).mul_const Hs).const_add L2) (by positivity)).log (by positivity)
  rw [hder.deriv]
  field_simp
  ring

/-- When the oxidant diffusivity is scaled by w, the local exponent of the growth-rate ratio as a power of w is minus its thickness exponent, taken at the kinetic lengths w L1 and w L2. -/
theorem diffusivity_exponent_of_growth_rate_ratio (Hs L1 L2 w : ℝ) (hHs : 0 < Hs) (hL1 : 0 < L1) (hL2 : 0 < L2) (hw : 0 < w) :
    w * deriv (fun w ↦ log ((w * L1 + Hs) / (w * L2 + Hs))) w = (-Hs) * w * (L2 - L1) / ((w * L1 + Hs) * (w * L2 + Hs)) := by
  have hder : HasDerivAt (fun w ↦ log ((w * L1 + Hs) / (w * L2 + Hs))) _ w :=
    ((((hasDerivAt_id' _).mul_const L1).add_const Hs).fun_div (((hasDerivAt_id' _).mul_const L2).add_const Hs) (by positivity)).log (by positivity)
  rw [hder.deriv]
  field_simp
  ring

end CarbonReleaseWhenASiliconFilm
